import Mathlib

/-!
# Gibbs reciprocity and the competitive Langmuir isotherm for HCl and TiCl₄

HCl and TiCl₄ adsorb reversibly, as whole molecules, from an ideal gas on inert TiO₂ at fixed temperature T. Their reduced pressures x (HCl) and y (TiCl₄) are each the constant adsorption coefficient times the partial pressure. The competitive Langmuir isotherm gives the areal densities a·x/(1 + x + y) and b·y/(1 + x + y), with capacities a for HCl and b for TiCl₄; where the spreading pressure is k_BT·a·log(1 + x + y), a is the capacity of both.

The coverage product is x·y/(1 + x + y)². The gap factor is log(1 + x·y/(1 + x + y)); times k_BT·(a − b), it is the spreading pressure integrated with HCl admitted first minus that with TiCl₄ first. The variable w is 1/y, except in the last theorem, where the reduced pressures are x/w and y/w.
-/

open Real

namespace GibbsReciprocityAndTheCompetitiveLangmuir

/-- The derivative of the HCl areal density with respect to the logarithm of the TiCl₄ pressure is −a·x·y/(1 + x + y)². -/
theorem hcl_density_deriv_log_ticl4_pressure (x y a : ℝ) (hx : 0 < x) (hy : 0 < y) (ha : 0 < a) :
    y * deriv (fun y ↦ a * x / (1 + x + y)) y = (-a) * x * y / (1 + x + y) ^ 2 := by
  have hder : HasDerivAt (fun y ↦ a * x / (1 + x + y)) _ y :=
    (hasDerivAt_const _ (a * x)).fun_div ((hasDerivAt_id' _).const_add (1 + x)) (by positivity)
  rw [hder.deriv]
  ring

/-- The derivative of the HCl density with respect to the logarithm of the TiCl₄ pressure, minus that of the TiCl₄ density with respect to the logarithm of the HCl pressure, is (b − a) times the coverage product. -/
theorem reciprocity_defect_eq_capacity_difference_mul_coverage_product (x y a b : ℝ) (hx : 0 < x) (hy : 0 < y) (ha : 0 < a) (hb : 0 < b) :
    y * deriv (fun y ↦ a * x / (1 + x + y)) y - x * deriv (fun x ↦ b * y / (1 + x + y)) x = (b - a) * x * y / (1 + x + y) ^ 2 := by
  have hder1 : HasDerivAt (fun y ↦ a * x / (1 + x + y)) _ y :=
    (hasDerivAt_const _ (a * x)).fun_div ((hasDerivAt_id' _).const_add (1 + x)) (by positivity)
  have hder2 : HasDerivAt (fun x ↦ b * y / (1 + x + y)) _ x :=
    (hasDerivAt_const _ (b * y)).fun_div (((hasDerivAt_id' _).const_add 1).add_const y) (by positivity)
  rw [hder1.deriv, hder2.deriv]
  ring

/-- With a common capacity a, the derivative of the spreading pressure over k_BT with respect to the logarithm of the HCl pressure is the Langmuir density of HCl. -/
theorem hcl_density_from_common_capacity_potential (x y a : ℝ) (hx : 0 < x) (hy : 0 < y) (ha : 0 < a) :
    x * deriv (fun x ↦ a * log (1 + x + y)) x = a * x / (1 + x + y) := by
  have hder : HasDerivAt (fun x ↦ a * log (1 + x + y)) _ x :=
    ((((hasDerivAt_id' _).const_add 1).add_const y).log (by positivity)).const_mul a
  rw [hder.deriv]
  ring

/-- With a common capacity a, the derivative of the spreading pressure over k_BT with respect to the logarithm of the TiCl₄ pressure is the Langmuir density of TiCl₄. -/
theorem ticl4_density_from_common_capacity_potential (x y a : ℝ) (hx : 0 < x) (hy : 0 < y) (ha : 0 < a) :
    y * deriv (fun y ↦ a * log (1 + x + y)) y = a * y / (1 + x + y) := by
  have hder : HasDerivAt (fun y ↦ a * log (1 + x + y)) _ y :=
    (((hasDerivAt_id' _).const_add (1 + x)).log (by positivity)).const_mul a
  rw [hder.deriv]
  ring

/-- At fixed x, the derivative of the coverage product with respect to y is x·(1 + x − y)/(1 + x + y)³. -/
theorem coverage_product_deriv_ticl4_reduced_pressure (x y : ℝ) (hx : 0 < x) (hy : 0 < y) :
    deriv (fun y ↦ x * y / (1 + x + y) ^ 2) y = x * (1 + x - y) / (1 + x + y) ^ 3 := by
  have hder : HasDerivAt (fun y ↦ x * y / (1 + x + y) ^ 2) _ y :=
    ((hasDerivAt_id' _).const_mul x).fun_div (((hasDerivAt_id' _).const_add (1 + x)).fun_pow 2) (by positivity)
  rw [hder.deriv]
  field_simp
  ring

/-- At the TiCl₄ reduced pressure y = 1 + x, the coverage product is x/(4·(1 + x)). -/
theorem coverage_product_at_y_eq_one_add_x (x : ℝ) (hx : 0 < x) :
    x * (1 + x) / (1 + x + (1 + x)) ^ 2 = x / (4 * (1 + x)) := by
  field_simp
  ring

/-- At fixed x, the slope of the coverage product in y at zero TiCl₄ pressure is x/(1 + x)². -/
theorem coverage_product_slope_at_zero_ticl4_pressure (x : ℝ) (hx : 0 < x) (hne : (1 + x + 0) ^ 2 ≠ 0) :
    deriv (fun y ↦ x * y / (1 + x + y) ^ 2) 0 = x / (1 + x) ^ 2 := by
  have hder : HasDerivAt (fun y ↦ x * y / (1 + x + y) ^ 2) _ 0 :=
    ((hasDerivAt_id' _).const_mul x).fun_div (((hasDerivAt_id' _).const_add (1 + x)).fun_pow 2) (by positivity)
  rw [hder.deriv]
  field_simp
  ring

/-- Written in w = 1/y and extended to w = 0, the coverage product has the slope x in w there. -/
theorem coverage_product_slope_in_inverse_ticl4_reduced_pressure (x : ℝ) (hx : 0 < x) (hne : (1 + 0 * (1 + x)) ^ 2 ≠ 0) :
    deriv (fun w ↦ x * w / (1 + w * (1 + x)) ^ 2) 0 = x := by
  have hder : HasDerivAt (fun w ↦ x * w / (1 + w * (1 + x)) ^ 2) _ 0 :=
    ((hasDerivAt_id' _).const_mul x).fun_div ((((hasDerivAt_id' _).mul_const (1 + x)).const_add 1).fun_pow 2) (by positivity)
  rw [hder.deriv]
  ring

/-- At fixed x, the slope of the gap factor in y at zero TiCl₄ pressure is x/(1 + x). -/
theorem gap_factor_slope_at_zero_ticl4_pressure (x : ℝ) (hx : 0 < x) (hne : 1 + x + 0 ≠ 0) :
    deriv (fun y ↦ log (1 + x * y / (1 + x + y))) 0 = x / (1 + x) := by
  have hder : HasDerivAt (fun y ↦ log (1 + x * y / (1 + x + y))) _ 0 :=
    ((((hasDerivAt_id' _).const_mul x).fun_div ((hasDerivAt_id' _).const_add (1 + x)) (by positivity)).const_add 1).log (by positivity)
  rw [hder.deriv]
  field_simp
  ring

/-- The gap factor equals log(1 + x/(1 + (1 + x)/y)), in which y enters only through its inverse. -/
theorem gap_factor_in_terms_of_inverse_ticl4_reduced_pressure (x y : ℝ) (hx : 0 < x) (hy : 0 < y) :
    log (1 + x * y / (1 + x + y)) = log (1 + x / (1 + (1 + x) / y)) := by
  field_simp
  ring

/-- Written in w = 1/y and extended to w = 0, the gap factor has the slope −x in w there. -/
theorem gap_factor_slope_in_inverse_ticl4_reduced_pressure (x : ℝ) (hx : 0 < x) (hne : 1 + 0 * (1 + x) ≠ 0) :
    deriv (fun w ↦ log (1 + x / (1 + w * (1 + x)))) 0 = -x := by
  have hder : HasDerivAt (fun w ↦ log (1 + x / (1 + w * (1 + x)))) _ 0 :=
    (((hasDerivAt_const _ x).fun_div (((hasDerivAt_id' _).mul_const (1 + x)).const_add 1) (by positivity)).const_add 1).log (by positivity)
  rw [hder.deriv]
  field_simp
  ring

/-- The sum of log w and the gap factor at reduced pressures x/w and y/w, extended to w = 0, has the slope 1/x + 1/y − 1/(x + y) in w there. -/
theorem gap_factor_add_log_slope_under_joint_pressure_scaling (x y : ℝ) (hx : 0 < x) (hy : 0 < y) (hne : 0 + x + y ≠ 0) :
    deriv (fun w ↦ log ((w + x) * (w + y) / (w + x + y))) 0 = 1 / x + 1 / y - 1 / (x + y) := by
  have hder : HasDerivAt (fun w ↦ log ((w + x) * (w + y) / (w + x + y))) _ 0 :=
    ((((hasDerivAt_id' _).add_const x).fun_mul ((hasDerivAt_id' _).add_const y)).fun_div (((hasDerivAt_id' _).add_const x).add_const y) (by positivity)).log (by positivity)
  rw [hder.deriv]
  field_simp
  ring

end GibbsReciprocityAndTheCompetitiveLangmuir
